import Mathlib

/-!
# Diffusivity-to-mobility ratio of electrons in one parabolic subband

Electrons of charge −q, with mobility μ and diffusivity D, occupy one parabolic subband of a thin sheet at uniform temperature T. The density of states g is constant, so Fermi statistics give the sheet density n = g kT ln(1 + e^η), where η = (EF − E₁)/(kT), EF is the Fermi level and E₁ the subband edge. The ratio qD/(μkT) is then (1 + e^(−η)) ln(1 + e^η).

In the first theorem the sheet is in equilibrium in a uniform field F along the position coordinate y. EF is flat and E₁ rises with slope qF, so η = a − b·y, where a is the value of η at y = 0 and b = qF/(kT). In the second theorem, w is η itself.
-/

open Real

namespace DiffusivityToMobilityRatioOfElectrons

/-- If qD/(μkT) equals (1 + e^(−η)) ln(1 + e^η), the drift and diffusion currents of the electrons cancel at position y in the uniform field. -/
theorem drift_and_diffusion_currents_cancel (a b y : ℝ) (ha : 0 < a) (hb : 0 < b) (hy : 0 < y) :
    (1 + exp (-(a - b * y))) * log (1 + exp (a - b * y)) * deriv (fun y ↦ log (1 + exp (a - b * y))) y = (-b) * log (1 + exp (a - b * y)) := by
  have hder : HasDerivAt (fun y ↦ log (1 + exp (a - b * y))) _ y :=
    ((((hasDerivAt_id' _).const_mul b).const_sub a).exp.const_add 1).log (by positivity)
  rw [hder.deriv]
  simp only [Real.exp_add, Real.exp_sub, Real.exp_neg]
  field_simp
  ring

/-- The derivative of the ratio qD/(μkT) with respect to η = (EF − E₁)/(kT) is 1 − e^(−η) ln(1 + e^η). -/
theorem deriv_diffusivity_mobility_ratio (w : ℝ) :
    deriv (fun w ↦ (1 + exp (-w)) * log (1 + exp w)) w = 1 - exp (-w) * log (1 + exp w) := by
  have hder : HasDerivAt (fun w ↦ (1 + exp (-w)) * log (1 + exp w)) _ w :=
    ((hasDerivAt_id' _).fun_neg.exp.const_add 1).fun_mul (((hasDerivAt_id' _).exp.const_add 1).log (by positivity))
  rw [hder.deriv]
  simp only [Real.exp_add, Real.exp_sub, Real.exp_neg]
  field_simp
  ring

end DiffusivityToMobilityRatioOfElectrons
